import Mathlib

/-!
# Rotated surface code on silicon spins: patch size and required distance

A rotated surface-code patch of odd code distance g stores one logical qubit in electron spins in silicon quantum dots. Data spins form a g × g grid. Each cell holds a four-spin check, every second boundary segment holds a two-spin check, and each check has one measuring spin.

The logical error probability per round is modelled as A (pp/t)^((g+1)/2), where pp is the physical error rate per operation, t its threshold value (pp < t) and A a prefactor. With K the number of logical qubits times rounds, the expected number of logical errors, K times this probability, may not exceed ε. This requires g ≥ 2 LR / log(t/pp) − 1, where LR = ln(AK/ε) and log is the natural logarithm. The right-hand side is the required distance before rounding up to an odd integer.
-/

open Real

namespace RotatedSurfaceCodeOnSiliconSpins

/-- The g² data spins, the (g − 1)² measuring spins of the four-spin checks and the 4(g − 1)/2 measuring spins of the two-spin checks add up to 2g² − 1 spins. -/
theorem data_spins_add_check_spins_eq_patch_spins (g : ℝ) (hg : 0 < g) :
    g ^ 2 + (g - 1) ^ 2 + 4 * (g - 1) / 2 = 2 * g ^ 2 - 1 := by
  ring

/-- At fixed LR and t, the derivative of the required distance before rounding with respect to the physical error rate pp is 2 LR / (pp (log(t/pp))²). -/
theorem deriv_required_distance_wrt_physical_error_rate (LR t pp : ℝ) (hLR : 0 < LR) (ht : 0 < t) (hpp : 0 < pp) (hne : log (t / pp) ≠ 0)
    (hne1 : pp * (log (t / pp)) ^ 2 ≠ 0) :
    deriv (fun pp ↦ 2 * LR / log (t / pp) - 1) pp = 2 * LR / (pp * (log (t / pp)) ^ 2) := by
  have hder : HasDerivAt (fun pp ↦ 2 * LR / log (t / pp) - 1) _ pp :=
    ((hasDerivAt_const _ (2 * LR)).fun_div (((hasDerivAt_const _ t).fun_div (hasDerivAt_id' _) (by positivity)).log (by positivity)) hne).sub_const 1
  rw [hder.deriv]
  field_simp
  ring

end RotatedSurfaceCodeOnSiliconSpins
